import Mathlib

/-!
# Reciprocal operating points of a light-emitting diode in the ABC model

The active layer of a light-emitting diode holds electrons and holes at equal density n. In the steady state, pairs recombine at the rate An + Bn² + Cn³ per unit volume (defect, radiative and Auger recombination), with constant positive A, B and C. A constant fraction of the current supplies these pairs. Photon escape probability and mean photon energy are constant, so the emitted power P is proportional to n². The internal quantum efficiency, the radiative share of recombination, peaks at density √(A/C), where the power is P_k.

Q is B/√(AC), and x is n divided by its value at the peak. etar is the internal quantum efficiency at x, and jr is the current density at x divided by that at the peak. g is an assumed peak power divided by P_k, and r is the square root of P divided by the assumed peak power. With p = P/P_k, the inverse external quantum efficiency is linear in √p + 1/√p.
-/

open Real

namespace ReciprocalOperatingPointsOfALight

/-- For an assumed peak power of g·P_k, the values of √p + 1/√p at r² times and at 1/r² times this assumed power differ by (√g − 1/√g)(r − 1/r). -/
theorem branch_difference_for_assumed_peak_power (g r : ℝ) (hg : 0 < g) (hr : 0 < r) :
    √g * r + 1 / (√g * r) - √g / r - r / √g = (√g - 1 / √g) * (r - 1 / r) := by
  ring

/-- The normalised current densities at the relative carrier densities x and 1/x multiply to the square of the peak internal quantum efficiency, Q/(Q + 2), divided by the efficiency at x. -/
theorem current_product_at_reciprocal_densities (x Q etar jr : ℝ) (hx : 0 < x) (hQ : 0 < Q) (eetar : etar = Q * x / (1 + Q * x + x ^ 2))
    (ejr : jr = x * (1 + Q * x + x ^ 2) / (Q + 2)) :
    jr * (1 / x * (1 + Q * (1 / x) + (1 / x) ^ 2) / (Q + 2)) = (Q / (Q + 2) / etar) ^ 2 := by
  subst ejr eetar
  field_simp
  ring

end ReciprocalOperatingPointsOfALight
